import Mathlib

/-!
# The atom–molecule crossover in fluorine etching of silicon

F atoms (index 1) and F₂ molecules (index 2) etch silicon additively, with Maxwellian fluxes, an undepleted supply and reaction probabilities p1 and p2. For one gas temperature, one product and dissociated fraction a, the atomic etch rate divided by the molecular one is (a/(1 − a))·√2·p1/p2; √2 is the ratio of thermal speeds. The crossover a* is the fraction at which the rates are equal, and bs = a*/(1 − a*) is its odds. A change multiplying the atomic and molecular rates by factors r₁ and r₂, independent of a, multiplies these odds by fs = r₂/r₁.

For surface heating, th = k_B·T_s is Boltzmann's constant times the surface temperature, and en1 and en2 are the activation energies. There p1 and p2 denote Arrhenius prefactors: the reaction probabilities are p1·exp(−en1/th) and p2·exp(−en2/th).
-/

open Real

namespace TheAtomMoleculeCrossoverInFluorine

/-- At the dissociated fraction a = p2/(p2 + √2·p1), the ratio (a/(1 − a))·√2·p1/p2 of atomic to molecular etch rate equals 1. -/
theorem etch_rate_ratio_eq_one_at_crossover (p1 p2 : ℝ) (hp1 : 0 < p1) (hp2 : 0 < p2) (hne : 1 - p2 / (p2 + √2 * p1) ≠ 0) :
    p2 / (p2 + √2 * p1) / (1 - p2 / (p2 + √2 * p1)) * √2 * p1 / p2 = 1 := by
  field_simp
  ring

/-- Multiplying the crossover odds bs by fs multiplies the crossover fraction a* = bs/(1 + bs) by fs/(1 + (fs − 1)·a*). -/
theorem crossover_ratio_when_odds_are_scaled (bs fs : ℝ) (hbs : 0 < bs) (hfs : 0 < fs) (hne : 1 + (fs - 1) * bs / (1 + bs) ≠ 0) :
    fs * bs / (1 + fs * bs) / (bs / (1 + bs)) = fs / (1 + (fs - 1) * bs / (1 + bs)) := by
  grind

/-- With Arrhenius reaction probabilities, the logarithm of the crossover odds p2·exp(−en2/th)/(√2·p1·exp(−en1/th)) has derivative (en2 − en1)/th² with respect to the surface thermal energy th. -/
theorem deriv_log_crossover_odds_wrt_surface_thermal_energy (th p1 p2 en1 en2 : ℝ) (hth : 0 < th) (hp1 : 0 < p1) (hp2 : 0 < p2) (hen1 : 0 < en1)
    (hen2 : 0 < en2) :
    deriv (fun th ↦ log (p2 * exp ((-en2) / th) / (√2 * p1 * exp ((-en1) / th)))) th = (en2 - en1) / th ^ 2 := by
  have hder : HasDerivAt (fun th ↦ log (p2 * exp ((-en2) / th) / (√2 * p1 * exp ((-en1) / th)))) _ th :=
    ((((hasDerivAt_const _ (-en2)).fun_div (hasDerivAt_id' _) (by positivity)).exp.const_mul p2).fun_div (((hasDerivAt_const _ (-en1)).fun_div (hasDerivAt_id' _) (by positivity)).exp.const_mul (√2 * p1)) (by positivity)).log (by positivity)
  rw [hder.deriv]
  field_simp
  ring

end TheAtomMoleculeCrossoverInFluorine
